import Mathlib

/-!
# Critical Growth Speed for Composition Modulation in a Mobile Surface Layer

A crystal grows by deposition under a mobile surface layer of constant thickness hl. Two species share the layer's lattice sites; the site fraction c of one is uniform in depth and equals cz in the supply. The free energy per volume is f(c) + kap·|∇c|², and atoms exchange laterally with the current −M∇μ, where μ is the variational derivative of the free energy per volume with respect to c. A small lateral modulation of c has wavenumber q.

The mobility M at cz is called mob or msym. The second derivative of f with respect to c at cz is fsym, and gg = −fsym inside the spinodal. For the regular solution, nn is the number of sites per volume, th = k_B·T the thermal energy, and om the interaction energy per site in the mixing term om·c(1 − c). dd is the interdiffusion coefficient for the same mobility but om = 0.
-/

open Real

namespace CriticalGrowthSpeedForCompositionModulation

/-- The spinodal amplification rate of a modulation, without the renewal term, equals mob·gg²/(8·kap) minus 2·mob·kap times the square of q² − gg/(4·kap). -/
theorem spinodal_amplification_rate_eq_max_sub_square (q kap gg mob : ℝ) (hq : 0 < q) (hkap : 0 < kap) (hgg : 0 < gg) (hmob : 0 < mob) :
    mob * q ^ 2 * (gg - 2 * kap * q ^ 2) = mob * gg ^ 2 / (8 * kap) - 2 * mob * kap * (q ^ 2 - gg / (4 * kap)) ^ 2 := by
  field_simp
  ring

/-- With the curvature fsym of a regular solution and the mobility msym expressed through dd, the critical speed hl·msym·fsym²/(8·kap) takes a closed form in temperature, composition and interaction energy. It is proportional to (s − 1)², where s = 2·om·cz(1 − cz)/th. -/
theorem critical_speed_of_regular_solution (kap hl th om nn dd cz fsym msym : ℝ) (hkap : 0 < kap) (hhl : 0 < hl) (hth : 0 < th)
    (hom : 0 < om) (hnn : 0 < nn) (hdd : 0 < dd) (hcz : 0 < cz) (hne : cz * (1 - cz) ≠ 0)
    (hne1 : 8 * kap * cz * (1 - cz) ≠ 0)
    (efsym : fsym = nn * (th / (cz * (1 - cz)) - 2 * om))
    (emsym : msym = dd * cz * (1 - cz) / (nn * th)) :
    hl * msym * fsym ^ 2 / (8 * kap) = hl * dd * nn * th * (2 * om * cz * (1 - cz) / th - 1) ^ 2 / (8 * kap * cz * (1 - cz)) := by
  subst emsym efsym
  grind

end CriticalGrowthSpeedForCompositionModulation
